import Mathlib

/-!
# Composition and growth rate of SiGe grown from germane and dichlorosilane

A SiGe film grows from germane and dichlorosilane, with partial pressures p1 and p2 and rate constants a1 and a2, respectively. The well-mixed top layer has Ge fraction y. A fraction th of its sites is free, equally on Si and Ge. Germane reacts at any free site and dichlorosilane only at free sites on Ge, so the incorporation fluxes are a1·p1·th for Ge and a2·p2·y·th for Si. Each deposited atom displaces a randomly chosen top-layer atom into the film, so the layer loses Ge at y times the total flux.

Write u = a1·p1/(a2·p2). The steady Ge fraction x obeys x²/(1 − x) = u, and the theorems containing x have x²/(1 − x) in place of u. The theorems are algebraic steps of this model, with all variables positive and x ≠ 1.
-/

open Real

namespace CompositionAndGrowthRateOfSige

/-- The Ge incorporation flux minus y times the total incorporation flux, which is the net Ge gain of the top layer, equals th·a2·p2·[u(1 − y) − y²]. -/
theorem net_ge_flux_into_top_layer (a1 a2 p1 p2 th y : ℝ) (ha1 : 0 < a1) (ha2 : 0 < a2) (hp1 : 0 < p1) (hp2 : 0 < p2)
    (hth : 0 < th) (hy : 0 < y) :
    a1 * p1 * th - y * (a1 * p1 * th + a2 * p2 * y * th) = th * a2 * p2 * (a1 * p1 / (a2 * p2) * (1 - y) - y ^ 2) := by
  field_simp
  ring

/-- The Ge and Si incorporation fluxes add up to th·a2·p2·(u + y). -/
theorem total_incorporation_flux (a1 a2 p1 p2 th y : ℝ) (ha1 : 0 < a1) (ha2 : 0 < a2) (hp1 : 0 < p1) (hp2 : 0 < p2)
    (hth : 0 < th) (hy : 0 < y) :
    a1 * p1 * th + a2 * p2 * y * th = th * a2 * p2 * (a1 * p1 / (a2 * p2) + y) := by
  field_simp

/-- With u = x²/(1 − x), the bracket u(1 − y) − y² of the Ge balance factorises as (x − y)(x + u + y). -/
theorem ge_balance_bracket_factorises (x y : ℝ) (hx : 0 < x) (hy : 0 < y) (hne : 1 - x ≠ 0) :
    x ^ 2 / (1 - x) * (1 - y) - y ^ 2 = (x - y) * (x + x ^ 2 / (1 - x) + y) := by
  field_simp
  ring

/-- With u = x²/(1 − x) and u + y ≠ 0, the ratio [u(1 − y) − y²]/(u + y) of the net Ge gain to the total flux equals (x − y)(1 + x/(u + y)). -/
theorem ratio_of_net_ge_flux_to_total_flux (x y : ℝ) (hx : 0 < x) (hy : 0 < y) (hne : x ^ 2 / (1 - x) + y ≠ 0) (hne1 : 1 - x ≠ 0) :
    (x ^ 2 / (1 - x) * (1 - y) - y ^ 2) / (x ^ 2 / (1 - x) + y) = (x - y) * (1 + x / (x ^ 2 / (1 - x) + y)) := by
  grind

/-- With u = x²/(1 − x), the factor u + y of the total flux, taken at the steady composition y = x, equals x/(1 − x). -/
theorem total_flux_factor_at_steady_composition (x : ℝ) (hx : 0 < x) (hne : 1 - x ≠ 0) :
    x ^ 2 / (1 - x) + x = x / (1 - x) := by
  field_simp
  ring

end CompositionAndGrowthRateOfSige
